# The error of a product of contractions is at most the sum of its step errors

One way to choose the time step of a quantum propagation is to estimate the error of a single step and multiply it by the number of steps. If a step is wrong by 10⁻⁶ and the run has a thousand steps, one budgets for a total error of 10⁻³. This presumes that later steps do not amplify the errors made earlier. They do not when every step, exact or approximate, has operator norm at most one, as unitary steps do.

Let U_k be the exact propagator over the k-th time interval and V_k the approximate one that the program applies, with k = 0, 1, …, m−1. The claim is

‖U_{m−1}⋯U_1U_0 − V_{m−1}⋯V_1V_0‖ ≤ ‖U_0 − V_0‖ + … + ‖U_{m−1} − V_{m−1}‖.

None of the steps need commute. The bound bears on split-operator and Trotter propagation of the linear Schrödinger equation, where the steps are fixed operators that do not depend on the state. No Hamiltonian occurs in the Lean code below: that U_k solves the Schrödinger equation over its interval is an identification made by the reader.

## The propagator, with the latest step on the left

```lean
import Mathlib

open Finset

namespace PropagatorErrorAccumulation

/-- The time-ordered product `U (m-1) * ... * U 1 * U 0` of the first `m` steps,
with the latest step on the left. -/
def evolution {A : Type*} [Monoid A] (U : ℕ → A) : ℕ → A
  | 0 => 1
  | m + 1 => U m * evolution U m
```

A sequence of steps is a function `U : ℕ → A`, so `U k` is U_k. The letter `A` stands for the algebra in which the steps live, not for an operator. The sequence is formally infinite, but only its first m entries enter the product. Write P_m(U) for `evolution U m`. The two lines of the definition say

P_0(U) = 1,
P_{m+1}(U) = U_m P_m(U).

This is the time-ordered product that textbooks usually write as U(t,0), with steps counted from zero. The opposite order of factors is obtained by numbering the steps backwards.

```lean
/-- Repeating the same step `m` times gives its `m`-th power. -/
theorem evolution_const {A : Type*} [Monoid A] (U : A) (m : ℕ) :
    evolution (fun _ => U) m = U ^ m := by
  induction m with
  | zero => simp [evolution]
  | succ m ih => rw [evolution, ih, pow_succ']
```

If every step is the same element U, the propagator is a power. In Lean, `fun _ => U` is the constant sequence. The proof is an induction: P_0 = 1 = U⁰, and P_{m+1} = U·Uᵐ = Uᵐ⁺¹.

## What one more step does to the error

```lean
/-- One further step adds at most its own local error to the error already present,
if the step `a` and the approximate evolution `y` have norm at most one. -/
theorem norm_step_error_le {A : Type*} [NormedRing A] {a b x y : A}
    (ha : ‖a‖ ≤ 1) (hy : ‖y‖ ≤ 1) :
    ‖a * x - b * y‖ ≤ ‖x - y‖ + ‖a - b‖ := by
  -- separate the propagated old error from the new local error
  have split : a * x - b * y = a * (x - y) + (a - b) * y := by noncomm_ring
  have h1 : ‖a * (x - y)‖ ≤ 1 * ‖x - y‖ :=
    (norm_mul_le _ _).trans (mul_le_mul_of_nonneg_right ha (norm_nonneg _))
  have h2 : ‖(a - b) * y‖ ≤ ‖a - b‖ * 1 :=
    (norm_mul_le _ _).trans (mul_le_mul_of_nonneg_left hy (norm_nonneg _))
  rw [split]
  linarith [norm_add_le (a * (x - y)) ((a - b) * y)]
```

A Lean theorem lists its assumptions before the colon and its conclusion after it. Here `[NormedRing A]` says that elements of `A` can be added, subtracted and multiplied, and that they have a norm with

‖x + y‖ ≤ ‖x‖ + ‖y‖ and ‖xy‖ ≤ ‖x‖‖y‖.

Read x as the exact evolution so far and y as the approximate one. Then a is the next exact step and b the next approximate step. Adding and subtracting ay gives

ax − by = ax − ay + ay − by = a(x − y) + (a − b)y.

The first term is the old error carried forward by the exact step. The second is the new local error acting on the approximate evolution. With ‖a‖ ≤ 1 and ‖y‖ ≤ 1,

‖a(x − y)‖ ≤ ‖a‖‖x − y‖ ≤ ‖x − y‖,
‖(a − b)y‖ ≤ ‖a − b‖‖y‖ ≤ ‖a − b‖,

and the triangle inequality adds the two. The Lean proof has the same three parts. The identity is `split`, checked by `noncomm_ring`, which expands products without exchanging factors. The two estimates are `h1` and `h2`, and `linarith` combines them with the triangle inequality `norm_add_le`.

## From one step to m steps

```lean
section Contractions

variable {A : Type*} [NormedRing A] [NormOneClass A]

/-- If the identity has norm one and each of the first `m` steps has norm at most one, then their
time-ordered product has norm at most one. -/
theorem norm_evolution_le_one {U : ℕ → A} (m : ℕ) (hU : ∀ k < m, ‖U k‖ ≤ 1) :
    ‖evolution U m‖ ≤ 1 := by
  induction m with
  | zero => simp [evolution]
  | succ m ih =>
    have hprev := ih (fun k hk => hU k (by omega))
    calc ‖U m * evolution U m‖ ≤ ‖U m‖ * ‖evolution U m‖ := norm_mul_le _ _
      _ ≤ 1 * 1 := mul_le_mul (hU m (by omega)) hprev (norm_nonneg _) zero_le_one
      _ = 1 := one_mul 1
```

The `variable` line adds `NormOneClass A`, which means ‖1‖ = 1. The operator norm on a nonzero space satisfies it. The Frobenius norm of n×n matrices does not for n ≥ 2, since it gives the identity the norm √n.

The hypothesis `hU` reads: for every k < m, ‖U_k‖ ≤ 1. Such elements are called contractions. Unitary operators are contractions in the operator norm, and so are the damped steps produced by an absorbing potential. The theorem says that a product of contractions is a contraction. For no steps, ‖P_0‖ = ‖1‖ = 1. For one more step,

‖P_{m+1}(U)‖ ≤ ‖U_m‖‖P_m(U)‖ ≤ 1·1 = 1.

The `calc` block is this chain of inequalities, line by line.

```lean
/-- Local errors accumulate at most linearly: if all steps of two evolutions have norm
at most one, the evolutions differ by at most the sum of the differences of their steps. -/
theorem norm_evolution_sub_le {U V : ℕ → A} (m : ℕ)
    (hU : ∀ k < m, ‖U k‖ ≤ 1) (hV : ∀ k < m, ‖V k‖ ≤ 1) :
    ‖evolution U m - evolution V m‖ ≤ ∑ k ∈ range m, ‖U k - V k‖ := by
  induction m with
  | zero => simp [evolution]
  | succ m ih =>
    have hold := ih (fun k hk => hU k (by omega)) (fun k hk => hV k (by omega))
    have hVm := norm_evolution_le_one m (fun k hk => hV k (by omega))
    have hstep : ‖U m * evolution U m - V m * evolution V m‖
        ≤ ‖evolution U m - evolution V m‖ + ‖U m - V m‖ :=
      norm_step_error_le (hU m (by omega)) hVm
    rw [sum_range_succ, evolution, evolution]
    linarith
```

This is the main theorem. The expression `∑ k ∈ range m` sums over k = 0, …, m−1. Let

E_m = ‖P_m(U) − P_m(V)‖.

Both products start from 1, so E_0 = 0, which matches the empty sum. Now take a = U_m, b = V_m, x = P_m(U) and y = P_m(V) in the one-step estimate. The element y has norm at most one by the previous theorem, so

E_{m+1} ≤ E_m + ‖U_m − V_m‖.

Applying this repeatedly from E_0 = 0 gives the sum of all local errors. In Lean, `hold` is the bound for the first m steps, `hVm` is the norm of y, and `hstep` is the displayed inequality. The rewrite with `sum_range_succ` splits the last term off the sum, and `linarith` finishes.

The induction deserves a closer look, because its hypothesis is not simply the bound for m steps. The assumptions `hU` and `hV` mention m, so the command `induction m` makes them part of the statement being proved by induction. The hypothesis `ih` is therefore an implication: if the first m steps of both sequences are contractions, then the bound holds for m steps. To use it, one must supply those assumptions again. At this point `hU` covers all k < m+1, which is more than enough. The expression `fun k hk => hU k (by omega)` does the conversion: given k and a proof `hk` that k < m, it applies `hU` to k, and `omega`, a tactic for linear integer arithmetic, derives k < m+1. A physicist does the same silently when saying "the first m steps are contractions too".

## The same step repeated

```lean
/-- For two steps of norm at most one, the error after `m` repetitions is at most
`m` times the error of a single step. -/
theorem norm_pow_sub_pow_le {U V : A} (m : ℕ) (hU : ‖U‖ ≤ 1) (hV : ‖V‖ ≤ 1) :
    ‖U ^ m - V ^ m‖ ≤ m * ‖U - V‖ := by
  have h := norm_evolution_sub_le (U := fun _ => U) (V := fun _ => V) m
    (fun _ _ => hU) (fun _ _ => hV)
  rw [evolution_const, evolution_const, sum_const, card_range, nsmul_eq_mul] at h
  exact h
```

With a time-independent Hamiltonian and a fixed time step, all U_k equal one U and all V_k equal one V. The sum then has m equal terms:

‖Uᵐ − Vᵐ‖ ≤ m‖U − V‖.

The proof applies the main theorem to two constant sequences and uses `evolution_const` to turn the products into powers.

A single phase shows the bound at work. It can be read as the phase error of one energy eigenstate, which is observable only relative to the other components of a superposition. Take complex numbers with the absolute value as norm, V = 1 and U = e^{iπ/3}, a phase error of 60° per step. The points 0, 1 and U form an equilateral triangle, so |U − V| = 1 and the bound after m steps is m. The actual errors are

m = 1: |U − 1| = 1, bound 1,
m = 2: |U² − 1| = √3 ≈ 1.73, bound 2,
m = 3: |U³ − 1| = |−1 − 1| = 2, bound 3,
m = 6: |U⁶ − 1| = 0, bound 6.

The error rises to 2 at m = 3 and then returns to zero as the phase completes a circle, while the bound keeps growing. With a smaller phase error of 0.1 radian per step, the difference |e^{iθ} − 1| = 2 sin(θ/2) gives 0.09996 for one step. After ten steps it is 2 sin(0.5) ≈ 0.959, against a bound of about 0.9996.

## From local order to global order

```lean
/-- For steps of norm at most one, local errors of at most `C τ^(p+1)` give an error
of at most `C T τ^p` after the total time `T = m τ`. -/
theorem global_error_of_local_order {U V : ℕ → A} (m p : ℕ) (C τ : ℝ)
    (hU : ∀ k < m, ‖U k‖ ≤ 1) (hV : ∀ k < m, ‖V k‖ ≤ 1)
    (hloc : ∀ k < m, ‖U k - V k‖ ≤ C * τ ^ (p + 1)) :
    ‖evolution U m - evolution V m‖ ≤ C * (m * τ) * τ ^ p := by
  calc ‖evolution U m - evolution V m‖ ≤ ∑ k ∈ range m, ‖U k - V k‖ :=
        norm_evolution_sub_le m hU hV
    _ ≤ ∑ _k ∈ range m, C * τ ^ (p + 1) :=
        sum_le_sum (fun k hk => hloc k (mem_range.mp hk))
    _ = C * (m * τ) * τ ^ p := by
        rw [sum_const, card_range, nsmul_eq_mul]
        ring

end Contractions
```

The hypothesis `hloc` says that each step is wrong by at most Cτ^{p+1}, where τ is the time step and p the order of the integrator. The constant C stands for the physics that the integrator neglects within one step. For the first-order Trotter splitting of a Hamiltonian into two bounded parts, where p = 1, it reflects the size of their commutator. For the symmetric second-order splitting, where p = 2, nested commutators of the two parts take its place. The kinetic energy is bounded on a finite grid but not in continuous space, and C can grow as the grid is refined. The local estimate is assumed here and has to come from an analysis of the integrator.

The sum in the main theorem has m terms, each at most Cτ^{p+1}, so

‖P_m(U) − P_m(V)‖ ≤ m·Cτ^{p+1} = C(mτ)τᵖ.

The total time T = mτ appears in Lean as `m * τ`. One power of τ is spent on the number of steps, which is why a local error of order p+1 gives a method of order p. The theorem concerns one value of τ. To conclude that halving the step at fixed T divides the bound by 2ᵖ, the same C must serve for both step sizes.

In the proof, `sum_le_sum` replaces each local error by its upper limit, and `ring` rearranges the powers of τ.

## Unitary steps

```lean
/-- A time-ordered product of unitary steps is unitary. -/
theorem evolution_mem_unitary {A : Type*} [Ring A] [StarRing A] {U : ℕ → A} (m : ℕ)
    (hU : ∀ k < m, U k ∈ unitary A) : evolution U m ∈ unitary A := by
  induction m with
  | zero => exact one_mem _
  | succ m ih => exact mul_mem (hU m (by omega)) (ih (fun k hk => hU k (by omega)))
```

In a `StarRing`, the star plays the role of the adjoint †, and `unitary A` is the set of elements with U†U = UU† = 1. If W is the next step and P the evolution so far, both unitary, then

(WP)†(WP) = P†W†WP = P†P = 1,
(WP)(WP)† = WPP†W† = WW† = 1.

Mathlib already knows that unitaries are closed under multiplication, and `mul_mem` invokes this. The induction starts from the identity, which is unitary. No norm is needed for this theorem.

```lean
/-- In a nontrivial normed ring with the C*-identity, two evolutions built from unitary
steps differ by at most the sum of the differences of their steps. -/
theorem unitary_evolution_sub_le {A : Type*} [NormedRing A] [StarRing A] [CStarRing A]
    [Nontrivial A] {U V : ℕ → A} (m : ℕ)
    (hU : ∀ k < m, U k ∈ unitary A) (hV : ∀ k < m, V k ∈ unitary A) :
    ‖evolution U m - evolution V m‖ ≤ ∑ k ∈ range m, ‖U k - V k‖ := by
  have : NormOneClass A := ⟨CStarRing.norm_of_mem_unitary (one_mem _)⟩
  exact norm_evolution_sub_le m
    (fun k hk => (CStarRing.norm_of_mem_unitary (hU k hk)).le)
    (fun k hk => (CStarRing.norm_of_mem_unitary (hV k hk)).le)
```

For unitary steps the norm conditions need not be assumed. `CStarRing` supplies the C*-identity

‖x†x‖ = ‖x‖²,

which the operator norm on a Hilbert space satisfies. `Nontrivial A` means that 1 ≠ 0, so the Hilbert space is not the zero space. Applied to x = 1, the identity gives ‖1‖ = ‖1‖², and hence ‖1‖ = 1. Applied to a unitary U, it gives ‖U‖² = ‖U†U‖ = ‖1‖ = 1. Every step is thus a contraction, and the main theorem applies. The `have` line supplies ‖1‖ = 1 in the form that the main theorem expects.

In the operator norm this also controls states: for a normalised initial state ψ, the final exact and approximate state vectors differ in norm by at most the same sum. A global phase error counts in this difference, although no measurement on the final state reveals it.

## Small phase errors approach the factor m

```lean
/-- The factor `m` cannot be lowered: for every `c < m` there is a phase `u` whose
`m`-th power differs from one by more than `c` times the difference of `u` from one. -/
theorem linear_growth_sharp (m : ℕ) (c : ℝ) (hc : c < m) :
    ∃ u : ℂ, ‖u‖ = 1 ∧ c * ‖u - 1‖ < ‖u ^ m - 1‖ := by
  -- the geometric sum of phases is continuous in the angle and equals `m` at angle zero
  have hcont : Continuous
      (fun θ : ℝ => ‖∑ j ∈ range m, Complex.exp (θ * Complex.I) ^ j‖) := by
    fun_prop
  have h0 : (0 : ℝ) ∈ {θ : ℝ | c < ‖∑ j ∈ range m, Complex.exp (θ * Complex.I) ^ j‖} := by
    simpa using hc
  obtain ⟨ε, hε, hball⟩ := Metric.isOpen_iff.mp (isOpen_lt continuous_const hcont) 0 h0
  obtain ⟨θ, hpos, hlt, hle⟩ : ∃ θ : ℝ, 0 < θ ∧ θ < ε ∧ θ ≤ 1 :=
    ⟨min (ε / 2) 1, lt_min (by linarith) one_pos,
      lt_of_le_of_lt (min_le_left _ _) (by linarith), min_le_right _ _⟩
  have hs : c < ‖∑ j ∈ range m, Complex.exp (θ * Complex.I) ^ j‖ :=
    hball (by rw [Metric.mem_ball, Real.dist_eq, sub_zero, abs_of_pos hpos]; exact hlt)
  -- a small positive angle gives a phase different from one
  have hne : Complex.exp (θ * Complex.I) ≠ 1 := by
    intro h
    have him := congrArg Complex.im h
    rw [Complex.exp_ofReal_mul_I_im, Complex.one_im] at him
    have hsin := Real.sin_pos_of_pos_of_lt_pi hpos (by linarith [Real.pi_gt_three])
    linarith
  refine ⟨Complex.exp (θ * Complex.I), Complex.norm_exp_ofReal_mul_I θ, ?_⟩
  rw [← geom_sum_mul (Complex.exp (θ * Complex.I)) m, norm_mul]
  exact mul_lt_mul_of_pos_right hs (norm_pos_iff.mpr (sub_ne_zero.mpr hne))

end PropagatorErrorAccumulation
```

The last theorem asks whether the m in ‖Uᵐ − Vᵐ‖ ≤ m‖U − V‖ could be replaced by something smaller. It cannot, even for single phases compared with V = 1. For any real c < m there is a complex number u with |u| = 1 and

|uᵐ − 1| > c|u − 1|.

Put u = e^{iθ}. The geometric sum gives

uᵐ − 1 = (1 + u + … + u^{m−1})(u − 1).

At θ = 0 the bracket equals m. Its absolute value depends continuously on θ, so it stays above c for all sufficiently small angles. Choose such an angle with 0 < θ ≤ 1. Then sin θ > 0, so u ≠ 1, and multiplying by the positive number |u − 1| gives the claim.

In Lean, `hcont` is the continuity. The set of angles at which the absolute value exceeds c is open and contains 0, and `Metric.isOpen_iff` extracts an interval of half-width ε around 0. The `obtain` line after it picks θ as the smaller of ε/2 and 1, `hne` shows u ≠ 1, and `geom_sum_mul` is the factorisation.

The phase u depends on c and m. The theorem therefore limits what a bound valid for all steps can achieve. It does not say that the error of one fixed pair of steps keeps growing, and the 60° phase above shows that it need not.

```lean
#print axioms PropagatorErrorAccumulation.norm_step_error_le
-- 'PropagatorErrorAccumulation.norm_step_error_le' depends on axioms: [propext, Classical.choice, Quot.sound]
#print axioms PropagatorErrorAccumulation.norm_pow_sub_pow_le
-- 'PropagatorErrorAccumulation.norm_pow_sub_pow_le' depends on axioms: [propext, Classical.choice, Quot.sound]
#print axioms PropagatorErrorAccumulation.unitary_evolution_sub_le
-- 'PropagatorErrorAccumulation.unitary_evolution_sub_le' depends on axioms: [propext, Classical.choice, Quot.sound]
#print axioms PropagatorErrorAccumulation.linear_growth_sharp
-- 'PropagatorErrorAccumulation.linear_growth_sharp' depends on axioms: [propext, Classical.choice, Quot.sound]
```
